import Mathlib

/-!
# Nuclear spin from the rotational Raman spectrum of D₂

D₂ is modelled as a rigid rotor in thermal equilibrium, with energies hcB·Jr(Jr+1), where B is the rotational constant and Jr the rotational quantum number. Its identical nuclei each have spin Sp, with n = 2Sp+1 projections, giving n(n+1)/2 symmetric and n(n−1)/2 antisymmetric spin states. Exchange symmetry pairs one set with even Jr and the other with odd Jr, so Raman line areas alternate.

Stokes lines are transitions Jr → Jr+2. Of six consecutive lines, p1 and p2 are the first and last Raman shifts. The quotient q = 5·p1/(p2−p1), the first shift divided by the line spacing, serves to assign Jr.

The variable x is the natural logarithm of the even-to-odd ratio of spin weights. For bosons, x = ln((Sp+1)/Sp) > 0, so the spin is 1/(eˣ−1). The theorems take all variables as positive reals.
-/

open Real

namespace NuclearSpinFromTheRotationalRaman

/-- With n = 2Sp+1, the number n(n+1)/2 of symmetric nuclear-spin states equals (Sp+1)(2Sp+1). -/
theorem symmetric_spin_state_count (Sp : ℝ) (hSp : 0 < Sp) :
    (2 * Sp + 1) * (2 * Sp + 2) / 2 = (Sp + 1) * (2 * Sp + 1) := by
  ring

/-- With n = 2Sp+1, the number n(n−1)/2 of antisymmetric nuclear-spin states equals Sp(2Sp+1). -/
theorem antisymmetric_spin_state_count (Sp : ℝ) (hSp : 0 < Sp) :
    (2 * Sp + 1) * (2 * Sp) / 2 = Sp * (2 * Sp + 1) := by
  ring

/-- The rigid-rotor energy difference between levels Jr+2 and Jr, in units of hcB, is 4Jr+6. -/
theorem stokes_shift_in_units_of_rotational_constant (Jr : ℝ) (hJr : 0 < Jr) :
    (Jr + 2) * (Jr + 3) - Jr * (Jr + 1) = 4 * Jr + 6 := by
  ring

/-- For distinct shifts p1 and p2, the squares of the partial derivatives of q = 5·p1/(p2−p1) with respect to p1 and p2 sum to 25(p1²+p2²)/(p2−p1)⁴. -/
theorem assignment_quotient_sum_of_squared_partials (p1 p2 : ℝ) (hp1 : 0 < p1) (hp2 : 0 < p2) (hne : p2 - p1 ≠ 0) (hne1 : (p2 - p1) ^ 4 ≠ 0) :
    (deriv (fun p1 ↦ 5 * p1 / (p2 - p1)) p1) ^ 2 + (deriv (fun p2 ↦ 5 * p1 / (p2 - p1)) p2) ^ 2 = 25 * (p1 ^ 2 + p2 ^ 2) / (p2 - p1) ^ 4 := by
  have hder1 : HasDerivAt (fun p1 ↦ 5 * p1 / (p2 - p1)) _ p1 :=
    ((hasDerivAt_id' _).const_mul 5).fun_div ((hasDerivAt_id' _).const_sub p2) hne
  have hder2 : HasDerivAt (fun p2 ↦ 5 * p1 / (p2 - p1)) _ p2 :=
    (hasDerivAt_const _ (5 * p1)).fun_div ((hasDerivAt_id' _).sub_const p1) hne
  rw [hder1.deriv, hder2.deriv]
  field_simp
  ring

/-- For x > 0, the inferred spin I = 1/(eˣ−1) has derivative −I(I+1) with respect to the logarithmic alternation x. -/
theorem deriv_spin_wrt_log_alternation (x : ℝ) (hx : 0 < x) (hne : exp x - 1 ≠ 0) :
    deriv (fun x ↦ 1 / (exp x - 1)) x = (-(1 / (exp x - 1))) * (1 / (exp x - 1) + 1) := by
  have hder : HasDerivAt (fun x ↦ 1 / (exp x - 1)) _ x :=
    (hasDerivAt_const _ 1).fun_div ((hasDerivAt_id' _).exp.sub_const 1) hne
  rw [hder.deriv]
  field_simp
  ring

/-- The ratio (Sp+1)/Sp of symmetric to antisymmetric spin states, divided by the same ratio for spin Sp+1, equals (Sp+1)²/(Sp(Sp+2)). -/
theorem weight_ratio_quotient_for_spins_differing_by_one (Sp : ℝ) (hSp : 0 < Sp) :
    (Sp + 1) / Sp / ((Sp + 2) / (Sp + 1)) = (Sp + 1) ^ 2 / (Sp * (Sp + 2)) := by
  field_simp

end NuclearSpinFromTheRotationalRaman
